import Mathlib

/-!
# Hanle curve of a diffusive spin channel: contact currents and transit-time function

Spin injected from a ferromagnetic contact diffuses, relaxes (lifetime τ) and precesses (Larmor frequency ω) in a nonmagnetic channel; a second contact, drawing no charge current, detects it. Both are ohmic tunnel contacts in linear response.

Gp and Gm are a contact's conductances for spin along +y and −y, and Ps = (Gp − Gm)/(Gp + Gm) is its polarisation. Beneath it, these spins are at the voltages V ± uu, where V is the channel voltage and uu the y component of the spin voltage. dV is the ferromagnet's voltage minus V. Iup and Idn are the currents into the channel carried by spin +y and −y.

For weak coupling, the Hanle curve is proportional to Re F(1 + iωτ), where F(p) = exp(−l√p)/√p and l is the contact separation divided by the spin diffusion length. The detected spins' mean transit time is −τF′(1)/F(1).
-/

open Real

namespace HanleCurveOfADiffusiveSpin

/-- For positive Gp, Gm, dV and uu, with Iup = Gp(dV − uu) and Idn = Gm(dV + uu), the spin current Iup − Idn through a contact equals Ps times the charge current Iup + Idn, minus the backflow (1 − Ps²)(Gp + Gm)·uu. -/
theorem contact_spin_current_eq_injection_sub_backflow (Gp Gm dV uu Idn Iup Ps : ℝ) (hGp : 0 < Gp) (hGm : 0 < Gm) (hdV : 0 < dV) (huu : 0 < uu)
    (eIdn : Idn = Gm * (dV + uu)) (eIup : Iup = Gp * (dV - uu))
    (ePs : Ps = (Gp - Gm) / (Gp + Gm)) :
    Iup - Idn = Ps * (Iup + Idn) - (1 - Ps ^ 2) * (Gp + Gm) * uu := by
  subst ePs eIup eIdn
  field_simp
  ring

/-- For positive Gp, Gm and uu, when the ferromagnet's voltage exceeds the channel voltage by Ps·uu, the currents of the two spin directions are equal and opposite, so the contact carries no charge current. -/
theorem spin_up_and_down_currents_cancel_at_detector_voltage (Gp Gm uu Ps : ℝ) (hGp : 0 < Gp) (hGm : 0 < Gm) (huu : 0 < uu)
    (ePs : Ps = (Gp - Gm) / (Gp + Gm)) :
    Gp * (Ps * uu - uu) = -(Gm * (Ps * uu + uu)) := by
  subst ePs
  field_simp
  ring

/-- For l > 0, the function F(p) = exp(−l√p)/√p, taken for real p, has the derivative −exp(−l)(1 + l)/2 at the zero-field point p = 1. -/
theorem hanle_function_derivative_at_one (l : ℝ) (hl : 0 < l) :
    deriv (fun p ↦ exp ((-l) * √p) / √p) 1 = (-exp (-l)) * (1 + l) / 2 := by
  have hder : HasDerivAt (fun p ↦ exp ((-l) * √p) / √p) _ 1 :=
    (((hasDerivAt_id' _).sqrt (by positivity)).const_mul (-l)).exp.fun_div ((hasDerivAt_id' _).sqrt (by positivity)) (by positivity)
  rw [hder.deriv]
  ring

end HanleCurveOfADiffusiveSpin
